import Mathlib

/-!
# Resistance drift in phase-change cells: two identities for the spread of the log-resistance

A phase-change cell's resistance drifts as R(t) = R₀(t/t₀)^ν, with ν constant in time for each cell. A misread means R(t) exceeds a fixed threshold Rₜₕ. Across cells, ln(R₀/Rₜₕ) and ν are independent Gaussians: ln(R₀/Rₜₕ) has mean −d and standard deviation g, and ν has mean m and standard deviation spr.

The logarithmic times are x = ln(t/t₀) for the read and x1 = ln(t₁/t₀) for an intermediate time t₁. Further, v = (ν − m)/spr is the standardized exponent, a = d − m·x is the mean distance below the threshold in log-resistance at the read, and b = spr·x is the standard deviation of the drift ν·x.

The misread probability is an average over v. Its derivative with respect to a at fixed b is proportional to the integral over v of exp(−E/2), where E = v² + (a − b·v)²/g².
-/

open Real

namespace ResistanceDriftInPhaseChangeCells

/-- For positive b and g, the quadratic E = v² + (a − b·v)²/g² equals (σ²/g²)·(v − a·b/σ²)² plus the term a²/σ², which does not depend on v. Here σ² stands for g² + b², the variance of the log-resistance at the read. -/
theorem complete_square_in_standardized_drift_exponent (a v b g : ℝ) (hb : 0 < b) (hg : 0 < g) :
    v ^ 2 + (a - b * v) ^ 2 / g ^ 2 = (g ^ 2 + b ^ 2) / g ^ 2 * (v - a * b / (g ^ 2 + b ^ 2)) ^ 2 + a ^ 2 / (g ^ 2 + b ^ 2) := by
  field_simp
  ring

/-- The log-resistance variance g² + spr²·x1² at the intermediate time, the covariance term 2·spr²·x1·(x − x1) and the variance spr²·(x − x1)² of the further drift add up to g² + spr²·x², the variance obtained directly from t₀ to the read. -/
theorem variance_via_intermediate_time_eq_direct_variance (g x x1 spr : ℝ) (hg : 0 < g) (hx : 0 < x) (hx1 : 0 < x1) (hspr : 0 < spr) :
    g ^ 2 + spr ^ 2 * x1 ^ 2 + 2 * spr ^ 2 * x1 * (x - x1) + spr ^ 2 * (x - x1) ^ 2 = g ^ 2 + spr ^ 2 * x ^ 2 := by
  ring

end ResistanceDriftInPhaseChangeCells
